import Mathlib

/-!
# Energy per cycle of subthreshold CMOS logic: derivatives in supply voltage and temperature

A CMOS circuit runs at a supply voltage V below the threshold voltage. NMOS and PMOS transistors are matched, the drain factor 1 − exp(−qV/(kT)) is set to 1, and the threshold does not depend on drain voltage. Subthreshold current is the only leakage, and each cycle starts as soon as the critical path has settled. The energy per cycle is then E = C·V²·(1 + r·exp(−qV/(nkT))), where C is the mean capacitance charged per cycle, n the slope factor, k Boltzmann's constant, q the elementary charge and T the temperature. The constant r is the ratio of leakage to switching energy without its exponential factor.

In the theorems, x is qV/(nkT), v is V, t is T, and b is nk/q. For x > 0, E is stationary in V where (x − 2)·exp(−x) = 2/r.
-/

open Real

namespace EnergyPerCycleOfSubthresholdCmos

/-- The energy per cycle in units of C·(nkT/q)², x²(1 + r·exp(−x)), has the derivative x·(2 − r(x − 2)·exp(−x)) with respect to the scaled supply voltage x. -/
theorem deriv_scaled_energy_wrt_scaled_supply (x r : ℝ) (hx : 0 < x) (hr : 0 < r) :
    deriv (fun x ↦ x ^ 2 * (1 + r * exp (-x))) x = x * (2 - r * (x - 2) * exp (-x)) := by
  have hder : HasDerivAt (fun x ↦ x ^ 2 * (1 + r * exp (-x))) _ x :=
    ((hasDerivAt_id' _).fun_pow 2).fun_mul (((hasDerivAt_id' _).fun_neg.exp.const_mul r).const_add 1)
  rw [hder.deriv]
  ring

/-- The left side of the stationarity condition, (x − 2)·exp(−x), has the derivative (3 − x)·exp(−x) with respect to the scaled supply voltage x. -/
theorem deriv_stationarity_lhs (x : ℝ) (hx : 0 < x) :
    deriv (fun x ↦ (x - 2) * exp (-x)) x = (3 - x) * exp (-x) := by
  have hder : HasDerivAt (fun x ↦ (x - 2) * exp (-x)) _ x :=
    ((hasDerivAt_id' _).sub_const 2).fun_mul (hasDerivAt_id' _).fun_neg.exp
  rw [hder.deriv]
  ring

/-- At fixed supply voltage v, the energy per cycle divided by C has the temperature derivative r·v³/(b·t²)·exp(−v/(b·t)). -/
theorem deriv_energy_wrt_temperature_at_fixed_supply (v r b t : ℝ) (hv : 0 < v) (hr : 0 < r) (hb : 0 < b) (ht : 0 < t) :
    deriv (fun t ↦ v ^ 2 * (1 + r * exp ((-v) / (b * t)))) t = r * v ^ 3 / (b * t ^ 2) * exp ((-v) / (b * t)) := by
  have hder : HasDerivAt (fun t ↦ v ^ 2 * (1 + r * exp ((-v) / (b * t)))) _ t :=
    ((((hasDerivAt_const _ (-v)).fun_div ((hasDerivAt_id' _).const_mul b) (by positivity)).exp.const_mul r).const_add 1).const_mul (v ^ 2)
  rw [hder.deriv]
  field_simp
  ring

end EnergyPerCycleOfSubthresholdCmos
